import Mathlib

/-!
# Kinetic correction to hole flow at the closed end of a perforated tube

A tube is fed with gas at one end and closed at the other, and its identical holes are treated as a continuous, uniform leak. Gas density, viscosity and outside pressure are uniform, and the pressure drop along the tube is viscous. The pressure drop across a hole is a viscous term linear in its flow plus a small kinetic term quadratic in it.

The variable s is the distance from the closed end divided by the tube length. The positive constant k is the square root of the ratio of the total tube resistance to the combined viscous resistance of all holes in parallel.

The hole flow, divided by its value at the closed end, is expanded in ε, the ratio of kinetic to viscous pressure drop in the last hole. The expression 2(cosh(ks) − cosh(2ks))/3 is the coefficient of ε in this expansion.
-/

open Real

namespace KineticCorrectionToHoleFlowAt

/-- The first-order coefficient of the scaled hole flow is zero at the closed end, s = 0. -/
theorem flow_correction_zero_at_closed_end (k : ℝ) (hk : 0 < k) :
    2 * (cosh (k * 0) - cosh (2 * k * 0)) / 3 = 0 := by
  ring

/-- The derivative of the first-order coefficient with respect to s is zero at the closed end, s = 0. -/
theorem flow_correction_slope_zero_at_closed_end (k : ℝ) (hk : 0 < k) :
    deriv (fun s ↦ 2 * (cosh (k * s) - cosh (2 * k * s)) / 3) 0 = 0 := by
  have hder : HasDerivAt (fun s ↦ 2 * (cosh (k * s) - cosh (2 * k * s)) / 3) _ 0 :=
    ((((hasDerivAt_id' _).const_mul k).cosh.fun_sub ((hasDerivAt_id' _).const_mul (2 * k)).cosh).const_mul 2).div_const 3
  rw [hder.deriv]
  norm_num

end KineticCorrectionToHoleFlowAt
